import Mathlib

/-!
# Cost sensitivity and reallocation gain for an edge placement budget

Several error sources, such as focus and etch corrections, contribute to the variance of an edge position on a wafer. Source i has variance vᵢ, contributes hᵢ·vᵢ to the edge variance, and costs cᵢ/vᵢ in measuring time. The total edge variance is fixed at W. For three sources with coefficients c1, c2, c3 and h1, h2, h3, Sg is the sum √(c1·h1) + √(c2·h2) + √(c3·h3), and the minimum cost is taken to be Sg²/W.

When one source changes, x is its share of the cost at the original optimum, and q is the factor by which its √(cᵢ·hᵢ) is multiplied, through either cᵢ or hᵢ. Relative to the original minimum cost, meeting the same W then costs 1 + x·(q² − 1) if the old ratios of the vᵢ are kept, and (1 + x·(q − 1))² if the allocation is optimised again.
-/

open Real

namespace CostSensitivityAndReallocationGainFor

/-- For three sources at fixed edge variance W, the elasticity of the minimum cost C = Sg²/W with respect to c1, d ln C / d ln c1, equals the share √(c1·h1)/Sg of source 1. -/
theorem min_cost_elasticity_eq_share (c1 c2 c3 h1 h2 h3 W Sg : ℝ) (hc1 : 0 < c1) (hc2 : 0 < c2) (hc3 : 0 < c3) (hh1 : 0 < h1)
    (hh2 : 0 < h2) (hh3 : 0 < h3) (hW : 0 < W)
    (eSg : Sg = √(c1 * h1) + √(c2 * h2) + √(c3 * h3)) :
    deriv (fun c1 ↦ (√(c1 * h1) + √(c2 * h2) + √(c3 * h3)) ^ 2 / W) c1 * c1 / (Sg ^ 2 / W) = √(c1 * h1) / Sg := by
  subst eSg
  have hder : HasDerivAt (fun c1 ↦ (√(c1 * h1) + √(c2 * h2) + √(c3 * h3)) ^ 2 / W) _ c1 :=
    ((((((hasDerivAt_id' _).mul_const h1).sqrt (by positivity)).add_const (√(c2 * h2))).add_const (√(c3 * h3))).fun_pow 2).div_const W
  rw [hder.deriv]
  field_simp
  rw [Real.sq_sqrt (by positivity)]
  ring

/-- The relative cost with the old variance ratios exceeds that of the new optimum by x·(1 − x)·(q − 1)², in units of the original minimum cost. -/
theorem excess_cost_of_keeping_old_ratios (x q : ℝ) (hx : 0 < x) (hq : 0 < q) :
    1 + x * (q ^ 2 - 1) - (1 + x * (q - 1)) ^ 2 = x * (1 - x) * (q - 1) ^ 2 := by
  ring

end CostSensitivityAndReallocationGainFor
